import Mathlib

/-!
# Dark and light-generated electrons in the p-type base of a solar cell

The p-type base of a silicon solar cell reaches from the depletion edge at x = 0 to the rear at x = W, which passes no electrons. Electrons diffuse without an electric field, in low injection, with constant diffusivity Dd, lifetime tau and diffusion length L = √(Dd·tau). In the dark, the excess electron density relative to its value at the depletion edge has the profile cosh((W − x)/L)/cosh(W/L). At short circuit, light with the uniform generation rate G per volume gives the excess density G·tau·(1 − profile).

The first theorem concerns a quadratic recombination term b·n² in a site of the base, where b is its coefficient and n the excess electron density. Here nl is the density due to light at short circuit, and nd the density due to voltage in the dark.
-/

open Real

namespace DarkAndLightGeneratedElectronsIn

/-- Quadratic recombination at the summed density nl + nd exceeds the sum of the separate light and dark terms by 2·b·nl·nd. -/
theorem quadratic_recombination_cross_term (b nl nd : ℝ) (hb : 0 < b) (hnl : 0 < nl) (hnd : 0 < nd) :
    b * (nl + nd) ^ 2 - b * nl ^ 2 - b * nd ^ 2 = 2 * b * nl * nd := by
  ring

/-- The dark profile equals 1 at the depletion edge. -/
theorem dark_profile_at_depletion_edge_eq_one (W L : ℝ) (hW : 0 < W) (hL : 0 < L) :
    cosh ((W - 0) / L) / cosh (W / L) = 1 := by
  field_simp
  ring

/-- The slope of the dark profile is zero at the rear of the base. -/
theorem dark_profile_slope_at_rear_eq_zero (W L : ℝ) (hW : 0 < W) (hL : 0 < L) :
    deriv (fun x ↦ cosh ((W - x) / L) / cosh (W / L)) W = 0 := by
  have hder : HasDerivAt (fun x ↦ cosh ((W - x) / L) / cosh (W / L)) _ W :=
    (((hasDerivAt_id' _).const_sub W).div_const L).cosh.div_const (cosh (W / L))
  rw [hder.deriv]
  norm_num

/-- For the dark profile, the diffusion flux −Dd times the slope at the depletion edge equals Dd·tanh(W/L)/L. -/
theorem dark_diffusion_flux_at_depletion_edge (W L Dd : ℝ) (hW : 0 < W) (hL : 0 < L) (hDd : 0 < Dd) :
    (-Dd) * deriv (fun x ↦ cosh ((W - x) / L) / cosh (W / L)) 0 = Dd * tanh (W / L) / L := by
  have hder : HasDerivAt (fun x ↦ cosh ((W - x) / L) / cosh (W / L)) _ 0 :=
    (((hasDerivAt_id' _).const_sub W).div_const L).cosh.div_const (cosh (W / L))
  rw [hder.deriv]
  simp only [Real.sinh_eq, Real.cosh_eq, Real.tanh_eq_sinh_div_cosh]
  field_simp
  ring

end DarkAndLightGeneratedElectronsIn
